import Mathlib

/-!
# Quasi-steady silicon profile in the silicide shell of a wire

A cylindrical molybdenum wire takes up silicon from a gas at constant temperature. A silicide shell grows inward, with fixed outer radius ro and a sharp interface at the radius rc of the unreacted core. Silicon diffuses through the shell with constant diffusivity, and its concentrations at both boundaries are fixed. The symbol dc is the concentration of mobile silicon at the outer surface minus that at the interface, rho is the distance from the axis, and log is the natural logarithm.

In the quasi-steady approximation, the concentration in excess of the interface value is taken to be the steady cylindrical profile c(rho) = dc · log(rho/rc) / log(ro/rc). By the silicon balance at the interface, the speed at which the core shrinks is proportional to the gradient of c there, and so inversely proportional to rc · log(ro/rc).
-/

open Real

namespace QuasiSteadySiliconProfileInThe

/-- At the outer surface, rho = ro, the quasi-steady profile gives the excess concentration dc. -/
theorem excess_concentration_at_outer_surface (rc ro dc : ℝ) (hrc : 0 < rc) (hro : 0 < ro) (hdc : 0 < dc) (hne : log (ro / rc) ≠ 0) :
    dc * log (ro / rc) / log (ro / rc) = dc := by
  field_simp

/-- At the core–shell interface, rho = rc, the quasi-steady profile gives zero excess concentration. -/
theorem excess_concentration_vanishes_at_interface (rc ro dc : ℝ) (hrc : 0 < rc) (hro : 0 < ro) (hdc : 0 < dc) (hne : log (ro / rc) ≠ 0) :
    dc * log (rc / rc) / log (ro / rc) = 0 := by
  norm_num

/-- The derivative of the quasi-steady profile with respect to rho, taken at the interface rho = rc, is dc / (rc · log(ro/rc)). -/
theorem concentration_gradient_at_interface (rc ro dc : ℝ) (hrc : 0 < rc) (hro : 0 < ro) (hdc : 0 < dc) (hne : log (ro / rc) ≠ 0)
    (hne1 : rc * log (ro / rc) ≠ 0) :
    deriv (fun rho ↦ dc * log (rho / rc) / log (ro / rc)) rc = dc / (rc * log (ro / rc)) := by
  have hder : HasDerivAt (fun rho ↦ dc * log (rho / rc) / log (ro / rc)) _ rc :=
    ((((hasDerivAt_id' _).div_const rc).log (by positivity)).const_mul dc).div_const (log (ro / rc))
  rw [hder.deriv]
  field_simp

/-- At fixed outer radius, the factor rc · log(ro/rc) in the denominator of the interface speed has the derivative log(ro/rc) − 1 with respect to the core radius rc. -/
theorem derivative_of_interface_speed_denominator (rc ro : ℝ) (hrc : 0 < rc) (hro : 0 < ro) :
    deriv (fun rc ↦ rc * log (ro / rc)) rc = log (ro / rc) - 1 := by
  have hder : HasDerivAt (fun rc ↦ rc * log (ro / rc)) _ rc :=
    (hasDerivAt_id' _).fun_mul (((hasDerivAt_const _ ro).fun_div (hasDerivAt_id' _) (by positivity)).log (by positivity))
  rw [hder.deriv]
  field_simp
  ring

end QuasiSteadySiliconProfileInThe
